import Mathlib

/-!
# Vacancies in the random filling of rows by a two-site dopant precursor

An antimony precursor binds irreversibly to vacant adjacent pairs of sites in initially empty rows on silicon, each pair at rate k, until no such pair remains (jamming). With τ = kt for time t, the probability that a given run of m consecutive sites of an infinite row is vacant is P_m(τ) = exp(−(m − 1)τ)·exp(−2(1 − exp(−τ))).

For a finite segment of L sites, the mean number V_L of vacancies at jamming has the generating function G(x) = Σ V_L xᴸ = x·exp(−2x)/(1 − x)². If each link between neighbouring sites is cut independently with probability q, a segment has length L ≥ 1 with probability q(1 − q)ᴸ⁻¹, so the mean number of vacancies per segment is q·G(1 − q)/(1 − q). These expressions are taken as given; the theorems evaluate them, treating m and q as real numbers.
-/

open Real

namespace VacanciesInTheRandomFillingOf

/-- For m > 0, the expression P_m(τ) for the probability of a vacant run of m sites equals 1 at τ = 0, as required for an initially empty row. -/
theorem vacant_run_probability_initially_one (m : ℝ) (hm : 0 < m) :
    exp ((-(m - 1)) * 0) * exp ((-2) * (1 - exp (-0))) = 1 := by
  norm_num

/-- For a cut probability q > 0 with q ≠ 1, the expression q·G(1 − q)/(1 − q) for the mean number of vacancies per jammed segment simplifies to exp(−2(1 − q))/q. -/
theorem mean_vacancies_per_randomly_cut_segment (q : ℝ) (hq : 0 < q) (hne : 1 - q ≠ 0) (hne1 : (1 - (1 - q)) ^ 2 ≠ 0) :
    q * ((1 - q) * exp ((-2) * (1 - q)) / (1 - (1 - q)) ^ 2) / (1 - q) = exp ((-2) * (1 - q)) / q := by
  grind

end VacanciesInTheRandomFillingOf
